import Mathlib

/-!
# Peak reaction probability and width sensitivities of a narrow Feshbach resonance

Two partners in a dilute thermal gas react through one isolated Feshbach resonance at energy E₀ > 0, with no background reaction and with energy-independent partial widths. Ga is the partial width Γr for decay into the populated reactant channels, and Gb is the partial width Γp for decay into products. Both are positive energies, and the total width is Γ = Ga + Gb.

The cumulative reaction probability is the Lorentzian Ga·Gb/((E − E₀)² + Γ²/4) in the total energy E, with peak height 4·Ga·Gb/Γ². In the narrow-resonance limit, the resonance contributes a rate constant k₀ equal to Ga·Gb/(Ga + Gb) times a factor independent of the widths at fixed E₀ and temperature. The logarithmic sensitivities of k₀ to the widths are therefore those of Ga·Gb/(Ga + Gb). These physical expressions are taken as given; the theorems are algebra and calculus steps applied to them.
-/

open Real

namespace PeakReactionProbabilityAndWidthSensitivities

/-- The peak height 4·Ga·Gb/(Ga + Gb)² of the cumulative reaction probability equals one minus the square of the relative difference of the partial widths, (Ga − Gb)/(Ga + Gb). -/
theorem peak_height_eq_one_sub_width_asymmetry_sq (Ga Gb : ℝ) (hGa : 0 < Ga) (hGb : 0 < Gb) :
    4 * Ga * Gb / (Ga + Gb) ^ 2 = 1 - ((Ga - Gb) / (Ga + Gb)) ^ 2 := by
  field_simp
  ring

/-- At fixed product width Gb, the logarithmic sensitivity of the rate factor Ga·Gb/(Ga + Gb) to the reactant width Ga equals Gb/(Ga + Gb), the product fraction of the total width. -/
theorem sensitivity_to_reactant_width_eq_product_fraction (Ga Gb : ℝ) (hGa : 0 < Ga) (hGb : 0 < Gb) :
    Ga * deriv (fun Ga ↦ log (Ga * Gb / (Ga + Gb))) Ga = Gb / (Ga + Gb) := by
  have hder : HasDerivAt (fun Ga ↦ log (Ga * Gb / (Ga + Gb))) _ Ga :=
    (((hasDerivAt_id' _).mul_const Gb).fun_div ((hasDerivAt_id' _).add_const Gb) (by positivity)).log (by positivity)
  rw [hder.deriv]
  field_simp
  ring

/-- At fixed reactant width Ga, the logarithmic sensitivity of the rate factor Ga·Gb/(Ga + Gb) to the product width Gb equals Ga/(Ga + Gb), the reactant fraction of the total width. -/
theorem sensitivity_to_product_width_eq_reactant_fraction (Ga Gb : ℝ) (hGa : 0 < Ga) (hGb : 0 < Gb) :
    Gb * deriv (fun Gb ↦ log (Ga * Gb / (Ga + Gb))) Gb = Ga / (Ga + Gb) := by
  have hder : HasDerivAt (fun Gb ↦ log (Ga * Gb / (Ga + Gb))) _ Gb :=
    (((hasDerivAt_id' _).const_mul Ga).fun_div ((hasDerivAt_id' _).const_add Ga) (by positivity)).log (by positivity)
  rw [hder.deriv]
  field_simp
  ring

end PeakReactionProbabilityAndWidthSensitivities
